import Mathlib

/-!
# Jahn–Teller coupling of an orbital triplet to e and t₂ modes: orthorhombic curvatures and the bilinear energy shift

One electron in a tetrahedral orbital triplet T₂ couples to harmonic e and t₂ modes; nuclear kinetic energy and spin–orbit coupling are neglected. In coordinates (q_θ, q_ε) and (s_x, s_y, s_z) with unit force constants, f and g are the linear e and t₂ coupling constants and A is the bilinear one. EE = f²/2 and ET = 2g²/3 are the tetragonal and trigonal stabilisation energies. The orthorhombic stationary point with state (|x⟩+|y⟩)/√2 lies at q_θ = −X, s_z = Y, where X = (f/2+Ag)/(1−A²) and Y = (g+Af/2)/(1−A²). Its curvature formulas are taken as given, with 0 written for A.

For a real state with weights a_x, a_y, a_z summing to one, t = a_z is the smallest weight. To first order in A, its relaxed energy shifts by −2Afg[a_x·a_y(1−9t)+t(1−t)].
-/

open Real

namespace JahnTellerCouplingOfAnOrbital

/-- For A = 0 and positive f and g, the curvature 1 − 3f²/(4Y²) along q_ε at the orthorhombic point equals (ET − EE)/ET. -/
theorem e_mode_curvature_without_bilinear_coupling (f g EE ET : ℝ) (hf : 0 < f) (hg : 0 < g)
    (hne : 4 * ((g + 0 * f / 2) / (1 - 0 ^ 2)) ^ 2 ≠ 0) (hne1 : 1 - 0 ^ 2 ≠ 0)
    (eEE : EE = f ^ 2 / 2) (eET : ET = 2 * g ^ 2 / 3) :
    1 - 3 * f ^ 2 / (4 * ((g + 0 * f / 2) / (1 - 0 ^ 2)) ^ 2) = (ET - EE) / ET := by
  subst eET eEE
  field_simp
  ring

/-- For A = 0 and positive f and g, the curvature 1 − 2(g − AX/2)²/(3fX/2 + Y²) along (s_x + s_y)/√2 at the orthorhombic point equals (EE − ET)/(EE + ET). -/
theorem t2_mode_curvature_without_bilinear_coupling (f g EE ET : ℝ) (hf : 0 < f) (hg : 0 < g)
    (hne : 3 * f * ((f / 2 + 0 * g) / (1 - 0 ^ 2)) / 2 + ((g + 0 * f / 2) / (1 - 0 ^ 2)) ^ 2 ≠ 0)
    (hne1 : 1 - 0 ^ 2 ≠ 0) (eEE : EE = f ^ 2 / 2) (eET : ET = 2 * g ^ 2 / 3) :
    1 - 2 * (g - 0 * ((f / 2 + 0 * g) / (1 - 0 ^ 2)) / 2) ^ 2 / (3 * f * ((f / 2 + 0 * g) / (1 - 0 ^ 2)) / 2 + ((g + 0 * f / 2) / (1 - 0 ^ 2)) ^ 2) = (EE - ET) / (EE + ET) := by
  subst eET eEE
  field_simp
  ring

/-- For t > 0 and equal weights a_x = a_y = (1 − t)/2, the factor a_x·a_y(1 − 9t) + t(1 − t) in the first-order energy shift equals (1 − t)(1 − 3t)²/4. -/
theorem bilinear_shift_factor_at_equal_weights (t : ℝ) (ht : 0 < t) :
    (1 - t) ^ 2 * (1 - 9 * t) / 4 + t * (1 - t) = (1 - t) * (1 - 3 * t) ^ 2 / 4 := by
  ring

end JahnTellerCouplingOfAnOrbital
